import Mathlib

/-!
# Weibull slope and scale life in a percolation model of capacitor breakdown

A capacitor film of thickness dd and area SS consists of Ns = SS/aa² columns of cubic cells of side aa. By time t ≤ τ, each cell has independently become defective with probability (t/τ)^ms. The film breaks down once some column is fully defective. For one column this has probability p = (t/τ)^b, where b = ms·dd/aa, so the breakdown probability is F = 1−(1−p)^Ns. The Weibull ordinate ln(−ln(1−F)) has local slope b·p/(−(1−p)·ln(1−p)) against ln t. For small p the ordinate is approximately ln(Ns·p), giving a Weibull law with slope b and scale life η, where ln(η/τ) = −(aa/(ms·dd))·ln(SS/aa²). In the ordinate theorem x is t/τ; in the local-slope theorem x is 1−p. Derivatives treat the cell count dd/aa as continuous and hold the other parameters fixed; log is the natural logarithm.
-/

open Real

namespace WeibullSlopeAndScaleLifeIn

/-- With x = t/τ, the small-p Weibull ordinate ln Ns + (dd/aa)·ms·ln x equals b·(ln x + (ln Ns)/b), a straight line in ln x with slope b = ms·dd/aa. -/
theorem weibull_ordinate_linear_in_log_time (x Ns ms aa dd : ℝ) (hx : 0 < x) (hNs : 0 < Ns) (hms : 0 < ms) (haa : 0 < aa)
    (hdd : 0 < dd) :
    log Ns + dd / aa * ms * log x = ms * dd / aa * (log x + log Ns / (ms * dd / aa)) := by
  field_simp
  ring

/-- Written in terms of the probability x = 1 − p that a column is not fully defective, the ratio p/(−(1 − p)·ln(1 − p)) of the local slope to b equals (1 − x)/(x·ln(1/x)). -/
theorem local_slope_ratio_in_terms_of_column_survival (x : ℝ) (hx : 0 < x) (hne : (-(1 - (1 - x))) * log (1 - (1 - x)) ≠ 0)
    (hne1 : x * log (1 / x) ≠ 0) :
    (1 - x) / ((-(1 - (1 - x))) * log (1 - (1 - x))) = (1 - x) / (x * log (1 / x)) := by
  norm_num

/-- The thickness dd times the derivative of ln(η/τ) with respect to dd equals ln(SS/aa²)/b, the logarithm of the number of columns divided by the Weibull slope. -/
theorem scale_life_sensitivity_to_thickness (ms aa dd SS : ℝ) (hms : 0 < ms) (haa : 0 < aa) (hdd : 0 < dd) (hSS : 0 < SS) :
    dd * deriv (fun dd ↦ (-(aa / (ms * dd))) * log (SS / aa ^ 2)) dd = log (SS / aa ^ 2) / (ms * dd / aa) := by
  have hder : HasDerivAt (fun dd ↦ (-(aa / (ms * dd))) * log (SS / aa ^ 2)) _ dd :=
    ((hasDerivAt_const _ aa).fun_div ((hasDerivAt_id' _).const_mul ms) (by positivity)).fun_neg.mul_const (log (SS / aa ^ 2))
  rw [hder.deriv]
  field_simp
  ring

/-- The defect-growth exponent ms times the derivative of ln(η/τ) with respect to ms equals ln(SS/aa²)/b, the logarithm of the number of columns divided by the Weibull slope. -/
theorem scale_life_sensitivity_to_defect_exponent (ms aa dd SS : ℝ) (hms : 0 < ms) (haa : 0 < aa) (hdd : 0 < dd) (hSS : 0 < SS) :
    ms * deriv (fun ms ↦ (-(aa / (ms * dd))) * log (SS / aa ^ 2)) ms = log (SS / aa ^ 2) / (ms * dd / aa) := by
  have hder : HasDerivAt (fun ms ↦ (-(aa / (ms * dd))) * log (SS / aa ^ 2)) _ ms :=
    ((hasDerivAt_const _ aa).fun_div ((hasDerivAt_id' _).mul_const dd) (by positivity)).fun_neg.mul_const (log (SS / aa ^ 2))
  rw [hder.deriv]
  field_simp
  ring

end WeibullSlopeAndScaleLifeIn
